import Mathlib

/-!
# Amplitude of the leading three-dimensional shell oscillation in the mode density of a cube

A nanocube is modelled by scalar vibrational branches with free (Neumann) walls. In the theorems, Ls > 0 is the edge length of the cube and k > 0 is the wavenumber. The following decomposition is taken as given. The mode density of one branch per unit k is a smooth part, whose surface term is 3·Ls²·k/(4π), plus shell oscillations. These are sums over periodic orbits of length 2·|m|·Ls, labelled by nonzero integer vectors m in d = 1, 2 or 3 dimensions. For d = 3, each vector m contributes Ls³·k²/(2π²) · sin(z)/z, with z = 2·|m|·k·Ls. Six of these vectors have |m| = 1 and belong to the shortest orbits, of length 2·Ls. The theorems are the algebraic steps that total these six terms and compare their amplitude with the surface term.
-/

open Real

namespace AmplitudeOfTheLeadingThreeDimensional

/-- The six orbit terms with d = 3 and |m| = 1, each equal to Ls³·k²/(2π²) · sin(2·k·Ls)/(2·k·Ls), total 3·Ls²·k/(2π²) · sin(2·k·Ls). -/
theorem six_shortest_orbit_terms_total (k Ls : ℝ) (hk : 0 < k) (hLs : 0 < Ls) :
    6 * Ls ^ 3 * k ^ 2 / (2 * π ^ 2) * sin (2 * k * Ls) / (2 * k * Ls) = 3 * Ls ^ 2 * k / (2 * π ^ 2) * sin (2 * k * Ls) := by
  field_simp
  ring

/-- The amplitude 3·Ls²·k/(2π²) of these six terms, divided by the surface term 3·Ls²·k/(4π) of the smooth mode density, equals 2/π for every positive wavenumber and edge length. -/
theorem shell_amplitude_over_surface_term_eq_two_div_pi (k Ls : ℝ) (hk : 0 < k) (hLs : 0 < Ls) :
    3 * Ls ^ 2 * k / (2 * π ^ 2) / (3 * Ls ^ 2 * k / (4 * π)) = 2 / π := by
  field_simp
  ring

end AmplitudeOfTheLeadingThreeDimensional
